import Mathlib

/-!
# Circular-to-linear ratios of two-photon absorption for a symmetric transition tensor

Randomly oriented molecules absorb two photons travelling in the same direction, in the electric-dipole approximation with no resonant intermediate level. The transition tensor S is assumed symmetric and is split into a multiple of the unit tensor and a traceless part Q. In the theorems, s is the modulus of one third of the trace of S, and q is the norm of Q, with q² = Σ|Q_ab|². Both are taken positive.

The premises are the orientation-averaged strengths, written with the invariants δ_F and δ_G, where 30δ_F = 9s² and 30δ_G = 3s² + q². The strength is 2δ_F + 4δ_G for parallel linear photons, 6δ_G − 2δ_F for circular photons of equal helicity, and 3δ_F + δ_G for opposite helicities. Ω denotes the equal-helicity strength divided by the parallel linear strength. The theorems are algebraic identities for such ratios, with common factors cancelled.
-/

open Real

namespace CircularToLinearRatiosOfTwo

/-- With 30δ_F = 9s² and 30δ_G = 3s² + q², the circular-to-linear ratio Ω = (3δ_G − δ_F)/(2δ_G + δ_F) equals 3q²/(15s² + 2q²). -/
theorem equal_helicity_ratio_from_isotropic_and_traceless_parts (s q : ℝ) (hs : 0 < s) (hq : 0 < q) :
    (3 * (3 * s ^ 2 + q ^ 2) - 9 * s ^ 2) / (2 * (3 * s ^ 2 + q ^ 2) + 9 * s ^ 2) = 3 * q ^ 2 / (15 * s ^ 2 + 2 * q ^ 2) := by
  ring

/-- The opposite-helicity strength divided by the parallel linear strength, (3δ_F + δ_G)/(2δ_F + 4δ_G), equals 1 − Ω/2, where Ω = 3q²/(15s² + 2q²) is the ratio for equal helicities. -/
theorem opposite_helicity_ratio_eq_one_sub_half_equal_helicity_ratio (s q : ℝ) (hs : 0 < s) (hq : 0 < q) :
    (3 * 9 * s ^ 2 + 3 * s ^ 2 + q ^ 2) / (2 * 9 * s ^ 2 + 4 * (3 * s ^ 2 + q ^ 2)) = 1 - 3 * q ^ 2 / (2 * (15 * s ^ 2 + 2 * q ^ 2)) := by
  field_simp
  ring

end CircularToLinearRatiosOfTwo
